import Mathlib

/-!
# Canted spins and Heisenberg levels of the half-filled Hubbard model on an isosceles triangle

Stretched H₃ is modelled by three electrons on an isosceles triangle, with one orbital per atom, on-site repulsion U, and hoppings t (legs) and t′ (base). For large U, to order t²/U, the Hubbard Hamiltonian reduces to Σ Jᵢⱼ(Sᵢ·Sⱼ − 1/4), summed over bonds. The positive exchange couplings are Js = 4t²/U on each leg and Jp = 4t′²/U on the base.

The following expressions are taken as premises. Collinear (unrestricted Hartree–Fock) arrangements have energy −Js with the apex spin reversed and −(Js + Jp)/2 with one base spin reversed. For Jp > Js/2, the generalised Hartree–Fock minimum has canted spins and energy −(Js + 2Jp)²/(8Jp). With total spin S and base-pair spin S₂₃, the Heisenberg eigenvalues are (Js/2)[S(S+1) − S₂₃(S₂₃+1) − 7/4] + (Jp/2)[S₂₃(S₂₃+1) − 2]. The theorems are algebraic steps using these expressions.
-/

open Real

namespace CantedSpinsAndHeisenbergLevelsOf

/-- The collinear energy with the apex spin reversed, −Js, minus the canted-spin expression −(Js + 2Jp)²/(8Jp) equals (2Jp − Js)²/(8Jp). -/
theorem apex_reversed_minus_canted_energy (Js Jp : ℝ) (hJs : 0 < Js) (hJp : 0 < Jp) :
    (-Js) + (Js + 2 * Jp) ^ 2 / (8 * Jp) = (2 * Jp - Js) ^ 2 / (8 * Jp) := by
  field_simp
  ring

/-- The collinear energy with one base spin reversed, −(Js + Jp)/2, minus the canted-spin expression −(Js + 2Jp)²/(8Jp) equals Js²/(8Jp). -/
theorem base_reversed_minus_canted_energy (Js Jp : ℝ) (hJs : 0 < Js) (hJp : 0 < Jp) :
    (-(Js + Jp)) / 2 + (Js + 2 * Jp) ^ 2 / (8 * Jp) = Js ^ 2 / (8 * Jp) := by
  field_simp
  ring

/-- For a singlet base pair (S₂₃ = 0) and total spin S = 1/2, the Heisenberg eigenvalue expression equals −Js/2 − Jp. -/
theorem doublet_energy_with_base_singlet (Js Jp : ℝ) (hJs : 0 < Js) (hJp : 0 < Jp) :
    Js * (3 / 4 - 0 - 7 / 4) / 2 + Jp * (0 - 2) / 2 = (-Js) / 2 - Jp := by
  ring

/-- For a triplet base pair (S₂₃ = 1) and total spin S = 1/2, the Heisenberg eigenvalue expression equals −3Js/2. -/
theorem doublet_energy_with_base_triplet (Js Jp : ℝ) (hJs : 0 < Js) (hJp : 0 < Jp) :
    Js * (3 / 4 - 2 - 7 / 4) / 2 + Jp * (2 - 2) / 2 = (-3) * Js / 2 := by
  ring

end CantedSpinsAndHeisenbergLevelsOf
